import Mathlib

/-!
# Parabolic oxidation constant of silicon in O₂ with added HCl

Silicon oxidises in an ideal gas fed as O₂ with HCl mole fraction f. A fraction s of the HCl reacts by 4 HCl + O₂ ⇌ 2 H₂O + 2 Cl₂. One mole of feed gives nH = f(1 − s) moles of HCl, nO = 1 − f − sf/4 of O₂, nW = sf/2 of H₂O and nC = sf/2 of Cl₂, totalling ntot.

O₂ and H₂O diffuse independently through the oxide, with respective diffusivities DO, DW, Henry constants HO, HW and partial pressures pO, pW. With Nox SiO₂ units per volume, the parabolic constant (growth rate of the squared thickness) is taken as B = (2/Nox)(DO·HO·pO + DW·HW·pW/2). The steam ratio u = DW·HW/(2·DO·HO) compares B in pure steam and pure O₂ at equal pressure. The symbol ratio denotes B divided by its pure-O₂ value at the same total pressure pr.
-/

open Real

namespace ParabolicOxidationConstantOfSiliconIn

/-- The parabolic constant for O₂ and H₂O together, divided by that for pure O₂ at pressure pr, equals pO/pr plus the steam ratio DW·HW/(2·DO·HO) times pW/pr. -/
theorem relative_parabolic_constant_from_partial_pressures (Nox DO DW HO HW pO pW pr : ℝ) (hNox : 0 < Nox) (hDO : 0 < DO) (hDW : 0 < DW)
    (hHO : 0 < HO) (hHW : 0 < HW) (hpO : 0 < pO) (hpW : 0 < pW) (hpr : 0 < pr) :
    2 / Nox * (DO * HO * pO + DW * HW * pW / 2) / (2 / Nox * DO * HO * pr) = pO / pr + DW * HW / (2 * DO * HO) * pW / pr := by
  field_simp

/-- After the reaction, the amounts of HCl, O₂, H₂O and Cl₂ from one mole of feed add up to 1 − sf/4 moles. -/
theorem total_amount_after_reaction (f s nC nH nO nW ntot : ℝ) (hf : 0 < f) (hs : 0 < s) (enC : nC = s * f / 2)
    (enH : nH = f * (1 - s)) (enO : nO = 1 - f - s * f / 4) (enW : nW = s * f / 2)
    (entot : ntot = nH + nO + nW + nC) :
    ntot = 1 - s * f / 4 := by
  subst entot enW enO enH enC
  ring

/-- The hydrogen atoms in the remaining HCl and in the water add up to the f moles fed as HCl. -/
theorem hydrogen_atom_balance (f s nH nW : ℝ) (hf : 0 < f) (hs : 0 < s) (enH : nH = f * (1 - s)) (enW : nW = s * f / 2) :
    nH + 2 * nW = f := by
  subst enW enH
  ring

/-- The chlorine atoms in the remaining HCl and in the Cl₂ add up to the f moles fed as HCl. -/
theorem chlorine_atom_balance (f s nC nH : ℝ) (hf : 0 < f) (hs : 0 < s) (enC : nC = s * f / 2) (enH : nH = f * (1 - s)) :
    nH + 2 * nC = f := by
  subst enH enC
  ring

/-- The oxygen atoms in the remaining O₂ and in the water add up to the 2(1 − f) moles fed as O₂. -/
theorem oxygen_atom_balance (f s nO nW : ℝ) (hf : 0 < f) (hs : 0 < s) (enO : nO = 1 - f - s * f / 4)
    (enW : nW = s * f / 2) :
    2 * nO + nW = 2 * (1 - f) := by
  subst enW enO
  ring

/-- If the parabolic constant relative to pure O₂ is the O₂ mole fraction plus u times the H₂O mole fraction, then for the reacted gas it equals 1 + f(su/2 − 1)/(1 − sf/4). -/
theorem relative_parabolic_constant_from_hcl_fraction_and_conversion (f s u nO nW nC nH ntot ratio : ℝ) (hf : 0 < f) (hs : 0 < s) (hu : 0 < u)
    (hne : ntot ≠ 0) (hne1 : 1 - s * f / 4 ≠ 0) (enO : nO = 1 - f - s * f / 4)
    (enW : nW = s * f / 2) (enC : nC = s * f / 2) (enH : nH = f * (1 - s))
    (entot : ntot = nH + nO + nW + nC) (eratio : ratio = (nO + u * nW) / ntot) :
    ratio = 1 + f * (s * u / 2 - 1) / (1 - s * f / 4) := by
  subst eratio entot enH enC enW enO
  grind

end ParabolicOxidationConstantOfSiliconIn
